import Mathlib

/-!
# Range error of a demodulating pixel with a Gaussian timing response

A four-node demodulating pixel measures distance from the phase of light modulated at frequency f = ω/2π. Its timing response is Gaussian with standard deviation sw; cl is the speed of light. For small phase noise, at fixed mean charge, read noise and modulation depth, the rms range error is taken to be σ = (cl·sw/2)·ε·G(x), where x = ω·sw, G(x) = exp(x²/2)/x, and ε is the low-frequency phase noise. With σ* its minimum at x = 1 and v = ln x, ln(σ/σ*) = (exp(2v) − 1)/2 − v. For a target within a distance interval of length Dd, the highest unambiguous frequency is cl/(2·Dd), where x = π·cl·sw/Dd. An additional independent, exponentially distributed transfer delay of mean τ, its phase removed by calibration, makes σ² proportional to exp(y)(1 + lam²·y)/y, with y = x² and lam = τ/sw.
-/

open Real

namespace RangeErrorOfADemodulatingPixel

/-- For x > 0, the frequency-dependent factor G(x) = exp(x²/2)/x of the range error has the logarithmic slope x·d(ln G)/dx = x² − 1. -/
theorem log_slope_of_range_error_factor (x : ℝ) (hx : 0 < x) :
    x * deriv (fun x ↦ log (exp (x ^ 2 / 2) / x)) x = x ^ 2 - 1 := by
  have hder : HasDerivAt (fun x ↦ log (exp (x ^ 2 / 2) / x)) _ x :=
    ((((hasDerivAt_id' _).fun_pow 2).div_const 2).exp.fun_div (hasDerivAt_id' _) (by positivity)).log (by positivity)
  rw [hder.deriv]
  field_simp
  ring

/-- The value of ln(σ/σ*) at the logarithmic mistuning v, minus its value at −v, equals sinh(2v) − 2v. -/
theorem log_range_error_mistuning_asymmetry (v : ℝ) :
    (exp (2 * v) - 1) / 2 - v - ((exp ((-2) * v) - 1) / 2 + v) = sinh (2 * v) - 2 * v := by
  simp only [Real.sinh_eq, Real.cosh_eq, Real.tanh_eq_sinh_div_cosh]
  field_simp
  ring

/-- For positive sw, cl and Dd, the range error per unit low-frequency phase noise, σ/ε = (cl·sw/2)·G(x), evaluated at x = π·cl·sw/Dd equals (Dd/(2π))·exp((π·cl·sw/Dd)²/2). -/
theorem range_error_at_highest_unambiguous_frequency (sw cl Dd : ℝ) (hsw : 0 < sw) (hcl : 0 < cl) (hDd : 0 < Dd) :
    cl * sw / 2 * exp ((π * cl * sw / Dd) ^ 2 / 2) / (π * cl * sw / Dd) = Dd / (2 * π) * exp ((π * cl * sw / Dd) ^ 2 / 2) := by
  field_simp

/-- With an exponential transfer delay, the logarithm of the factor exp(y)(1 + lam²·y)/y in the squared range error has the derivative 1 − 1/(y(1 + lam²·y)) with respect to y, for y > 0 and lam > 0. -/
theorem deriv_log_squared_range_error_with_transfer_tail (y lam : ℝ) (hy : 0 < y) (hlam : 0 < lam) :
    deriv (fun y ↦ log (exp y * (1 + lam ^ 2 * y) / y)) y = 1 - 1 / (y * (1 + lam ^ 2 * y)) := by
  have hder : HasDerivAt (fun y ↦ log (exp y * (1 + lam ^ 2 * y) / y)) _ y :=
    (((hasDerivAt_id' _).exp.fun_mul (((hasDerivAt_id' _).const_mul (lam ^ 2)).const_add 1)).fun_div (hasDerivAt_id' _) (by positivity)).log (by positivity)
  rw [hder.deriv]
  field_simp
  ring

end RangeErrorOfADemodulatingPixel
